import Mathlib

/-!
# Copper diffusion and attachment at a spherical Al₂Cu particle

A spherical Al₂Cu particle of radius Rr grows in an aluminium matrix with dissolved copper. Copper diffuses through the matrix in a quasi-steady profile and then jumps across the interface, with the same current in both steps. Compositions are atomic fractions of copper in the matrix: xm, also written w, far from the particle; xs, also written xsol, next to the interface; and y in equilibrium with a particle of this radius. The distance from the particle centre is r. The length Lam is a·D/Dᵢ, with jump distance a, diffusion coefficient D in the matrix and Dᵢ for the interface jump. The ratio u is Lam/Rr. In the last theorem Rr is the critical radius, and the attachment frequency at the critical size depends on it through the factor Rr²/(Rr + Lam).
-/

open Real

namespace CopperDiffusionAndAttachmentAtA

/-- The copper profile xm − (xm − xs)·Rr/r around the particle has the slope (xm − xs)/Rr with respect to r at the particle surface. -/
theorem copper_gradient_at_particle_surface (Rr xm xs : ℝ) (hRr : 0 < Rr) (hxm : 0 < xm) (hxs : 0 < xs) :
    deriv (fun r ↦ xm - (xm - xs) * Rr / r) Rr = (xm - xs) / Rr := by
  have hder : HasDerivAt (fun r ↦ xm - (xm - xs) * Rr / r) _ Rr :=
    ((hasDerivAt_const _ ((xm - xs) * Rr)).fun_div (hasDerivAt_id' _) (by positivity)).const_sub xm
  rw [hder.deriv]
  field_simp
  ring

/-- The copper fraction xsol = (u·w + y)/(1 + u) next to the interface satisfies u·(w − xsol) = xsol − y, the condition of equal copper currents through the matrix and across the interface. -/
theorem interface_composition_balances_copper_currents (u y w xsol : ℝ) (hu : 0 < u) (hy : 0 < y) (hw : 0 < w)
    (exsol : xsol = (u * w + y) / (1 + u)) :
    u * (w - xsol) = xsol - y := by
  subst exsol
  field_simp
  ring

/-- With this copper fraction next to the interface, the composition difference across the matrix, w − xsol, is the total difference w − y divided by 1 + u. -/
theorem matrix_composition_difference_eq_total_div_one_add_u (u y w xsol : ℝ) (hu : 0 < u) (hy : 0 < y) (hw : 0 < w)
    (exsol : xsol = (u * w + y) / (1 + u)) :
    w - xsol = (w - y) / (1 + u) := by
  subst exsol
  field_simp
  ring

/-- The factor Rr²/(Rr + Lam) of the attachment frequency has the local exponent 1 + Lam/(Rr + Lam) in the critical radius, that is, the derivative of its logarithm with respect to Rr, multiplied by Rr. -/
theorem local_exponent_of_radius_factor_in_attachment_frequency (Rr Lam : ℝ) (hRr : 0 < Rr) (hLam : 0 < Lam) :
    Rr * deriv (fun Rr ↦ log (Rr ^ 2 / (Rr + Lam))) Rr = 1 + Lam / (Rr + Lam) := by
  have hder : HasDerivAt (fun Rr ↦ log (Rr ^ 2 / (Rr + Lam))) _ Rr :=
    (((hasDerivAt_id' _).fun_pow 2).fun_div ((hasDerivAt_id' _).add_const Lam) (by positivity)).log (by positivity)
  rw [hder.deriv]
  field_simp
  ring

end CopperDiffusionAndAttachmentAtA
